import Mathlib

/-!
# Energy of a pair of charged 180° ferroelectric walls screened by electron–hole pairs

In an insulating ferroelectric, two plane 180° walls a distance Lsym apart carry bound sheet charges ±2·Psym, where Psym is the fixed magnitude of the spontaneous polarisation. The remaining response is linear, with absolute permittivity esym; no field is applied. Screening comes only from nsym electron–hole pairs per unit area, lifted across the band gap gsym (an energy) at zero temperature and forming zero-thickness sheets at the walls; qsym is the elementary charge. Excluding the wall cores, the energy of both walls per unit area is taken as gap cost plus field energy:

W(nsym) = nsym·gsym + (2·Psym − qsym·nsym)²·Lsym/(2·esym).

Carriers appear above the separation L0sym = esym·gsym/(2·Psym·qsym). For Lsym ≥ L0sym, the equilibrium pair density is nstar = (2·Psym/qsym)·(1 − L0sym/Lsym), with energy Wmin = W(nstar).
-/

open Real

namespace EnergyOfAPairOfCharged

/-- At the full-screening pair density 2·Psym/qsym, the energy per unit area is 2·Psym·gsym/qsym, independent of the separation and the permittivity. -/
theorem fully_screened_energy (Psym esym gsym qsym Lsym : ℝ) (hPsym : 0 < Psym) (hesym : 0 < esym) (hgsym : 0 < gsym)
    (hqsym : 0 < qsym) (hLsym : 0 < Lsym) :
    2 * Psym / qsym * gsym + (2 * Psym - qsym * (2 * Psym / qsym)) ^ 2 * Lsym / (2 * esym) = 2 * Psym * gsym / qsym := by
  field_simp
  ring

/-- Without carriers, the energy per unit area is 2·Psym²·Lsym/esym. -/
theorem unscreened_energy (Psym esym gsym qsym Lsym : ℝ) (hPsym : 0 < Psym) (hesym : 0 < esym) (hgsym : 0 < gsym)
    (hqsym : 0 < qsym) (hLsym : 0 < Lsym) :
    0 * gsym + (2 * Psym - qsym * 0) ^ 2 * Lsym / (2 * esym) = 2 * Psym ^ 2 * Lsym / esym := by
  ring

/-- The derivative of the energy with respect to the pair density nsym is the gap gsym minus qsym times the potential difference between the walls, (2·Psym − qsym·nsym)·Lsym/esym. -/
theorem energy_deriv_pair_density (Psym esym gsym qsym Lsym nsym : ℝ) (hPsym : 0 < Psym) (hesym : 0 < esym)
    (hgsym : 0 < gsym) (hqsym : 0 < qsym) (hLsym : 0 < Lsym) (hnsym : 0 < nsym) :
    deriv (fun nsym ↦ nsym * gsym + (2 * Psym - qsym * nsym) ^ 2 * Lsym / (2 * esym)) nsym = gsym - qsym * (2 * Psym - qsym * nsym) * Lsym / esym := by
  have hder : HasDerivAt (fun nsym ↦ nsym * gsym + (2 * Psym - qsym * nsym) ^ 2 * Lsym / (2 * esym)) _ nsym :=
    ((hasDerivAt_id' _).mul_const gsym).fun_add ((((((hasDerivAt_id' _).const_mul qsym).const_sub (2 * Psym)).fun_pow 2).mul_const Lsym).div_const (2 * esym))
  rw [hder.deriv]
  ring

/-- The energy without carriers equals the full-screening cost 2·Psym·gsym/qsym times Lsym/(2·L0sym). -/
theorem unscreened_energy_via_threshold_separation (Psym esym gsym qsym Lsym L0sym : ℝ) (hPsym : 0 < Psym) (hesym : 0 < esym)
    (hgsym : 0 < gsym) (hqsym : 0 < qsym) (hLsym : 0 < Lsym)
    (eL0sym : L0sym = esym * gsym / (2 * Psym * qsym)) :
    0 * gsym + (2 * Psym - qsym * 0) ^ 2 * Lsym / (2 * esym) = 2 * Psym * gsym / qsym * Lsym / (2 * L0sym) := by
  subst eL0sym
  field_simp
  ring

/-- At the pair density nstar, the derivative of the field energy with respect to the pair density equals minus the band gap. -/
theorem field_energy_deriv_at_nstar_eq_neg_gap (Psym esym gsym qsym Lsym L0sym nstar : ℝ) (hPsym : 0 < Psym) (hesym : 0 < esym)
    (hgsym : 0 < gsym) (hqsym : 0 < qsym) (hLsym : 0 < Lsym)
    (eL0sym : L0sym = esym * gsym / (2 * Psym * qsym))
    (enstar : nstar = 2 * Psym / qsym * (1 - L0sym / Lsym)) :
    deriv (fun nsym ↦ (2 * Psym - qsym * nsym) ^ 2 * Lsym / (2 * esym)) nstar = -gsym := by
  subst enstar eL0sym
  have hder : HasDerivAt (fun nsym ↦ (2 * Psym - qsym * nsym) ^ 2 * Lsym / (2 * esym)) _ (2 * Psym / qsym * (1 - esym * gsym / (2 * Psym * qsym) / Lsym)) :=
    (((((hasDerivAt_id' _).const_mul qsym).const_sub (2 * Psym)).fun_pow 2).mul_const Lsym).div_const (2 * esym)
  rw [hder.deriv]
  grind

/-- The energy at the pair density nstar is the full-screening cost 2·Psym·gsym/qsym minus esym·gsym²/(2·qsym²·Lsym). -/
theorem energy_at_nstar (Psym esym gsym qsym Lsym L0sym nstar Wmin : ℝ) (hPsym : 0 < Psym) (hesym : 0 < esym)
    (hgsym : 0 < gsym) (hqsym : 0 < qsym) (hLsym : 0 < Lsym)
    (eL0sym : L0sym = esym * gsym / (2 * Psym * qsym))
    (enstar : nstar = 2 * Psym / qsym * (1 - L0sym / Lsym))
    (eWmin : Wmin = nstar * gsym + (2 * Psym - qsym * nstar) ^ 2 * Lsym / (2 * esym)) :
    Wmin = 2 * Psym * gsym / qsym - esym * gsym ^ 2 / (2 * qsym ^ 2 * Lsym) := by
  subst eWmin enstar eL0sym
  field_simp
  ring

/-- The energy at the pair density nstar is the full-screening cost 2·Psym·gsym/qsym times 1 − L0sym/(2·Lsym). -/
theorem energy_at_nstar_via_threshold_separation (Psym esym gsym qsym Lsym L0sym nstar Wmin : ℝ) (hPsym : 0 < Psym) (hesym : 0 < esym)
    (hgsym : 0 < gsym) (hqsym : 0 < qsym) (hLsym : 0 < Lsym)
    (eL0sym : L0sym = esym * gsym / (2 * Psym * qsym))
    (enstar : nstar = 2 * Psym / qsym * (1 - L0sym / Lsym))
    (eWmin : Wmin = nstar * gsym + (2 * Psym - qsym * nstar) ^ 2 * Lsym / (2 * esym)) :
    Wmin = 2 * Psym * gsym / qsym * (1 - L0sym / (2 * Lsym)) := by
  subst eWmin enstar eL0sym
  field_simp
  ring

/-- At the separation L0sym, the energy at the pair density nstar is Psym·gsym/qsym, half the full-screening cost. -/
theorem energy_at_threshold_eq_half_full_screening (Psym esym gsym qsym L0sym : ℝ) (hPsym : 0 < Psym) (hesym : 0 < esym) (hgsym : 0 < gsym)
    (hqsym : 0 < qsym) (eL0sym : L0sym = esym * gsym / (2 * Psym * qsym)) :
    2 * Psym / qsym * (1 - esym * gsym / (2 * Psym * qsym) / L0sym) * gsym + (2 * Psym - qsym * (2 * Psym / qsym * (1 - esym * gsym / (2 * Psym * qsym) / L0sym))) ^ 2 * L0sym / (2 * esym) = Psym * gsym / qsym := by
  subst eL0sym
  field_simp
  ring

/-- With the pair density following nstar as the separation changes, the force per unit area, minus the derivative of the energy with respect to Lsym, is −esym·gsym²/(2·qsym²·Lsym²). The negative sign means attraction. -/
theorem attractive_force_between_partly_screened_walls (Psym esym gsym qsym Lsym : ℝ) (hPsym : 0 < Psym) (hesym : 0 < esym) (hgsym : 0 < gsym)
    (hqsym : 0 < qsym) (hLsym : 0 < Lsym) :
    -deriv (fun Lsym ↦ 2 * Psym / qsym * (1 - esym * gsym / (2 * Psym * qsym) / Lsym) * gsym + (2 * Psym - qsym * (2 * Psym / qsym * (1 - esym * gsym / (2 * Psym * qsym) / Lsym))) ^ 2 * Lsym / (2 * esym)) Lsym = (-esym) * gsym ^ 2 / (2 * qsym ^ 2 * Lsym ^ 2) := by
  have hder : HasDerivAt (fun Lsym ↦ 2 * Psym / qsym * (1 - esym * gsym / (2 * Psym * qsym) / Lsym) * gsym + (2 * Psym - qsym * (2 * Psym / qsym * (1 - esym * gsym / (2 * Psym * qsym) / Lsym))) ^ 2 * Lsym / (2 * esym)) _ Lsym :=
    (((((hasDerivAt_const _ (esym * gsym / (2 * Psym * qsym))).fun_div (hasDerivAt_id' _) (by positivity)).const_sub 1).const_mul (2 * Psym / qsym)).mul_const gsym).fun_add (((((((((hasDerivAt_const _ (esym * gsym / (2 * Psym * qsym))).fun_div (hasDerivAt_id' _) (by positivity)).const_sub 1).const_mul (2 * Psym / qsym)).const_mul qsym).const_sub (2 * Psym)).fun_pow 2).fun_mul (hasDerivAt_id' _)).div_const (2 * esym))
  rw [hder.deriv]
  grind

end EnergyOfAPairOfCharged
